import Mathlib

/-!
# Light absorption in a film with a reflecting back face

A monochromatic plane wave falls at normal incidence on a flat, uniform, absorbing film with the same lossless dielectric on both sides. The film has the complex refractive index n + i·kap, and the dielectric has the real index m.

Light reflected at the back face crosses the film again. Relative to the absorption of the forward wave alone, aa is the absorption of the returning wave by itself and bb is the contribution from the interference of the two waves. The numbers yr and yi are the real and imaginary parts of the factor by which one round trip multiplies the wave amplitude. All four are taken as positive. The parameter ep scales them together: ep = 0 is a single pass, ep = 1 the full model.
-/

open Real

namespace LightAbsorptionInAFilmWith

/-- The fractions of the incident power transmitted and reflected at a single face between the dielectric and the absorbing film add up to one. -/
theorem front_face_transmittance_add_reflectance (n kap m : ℝ) (hn : 0 < n) (hkap : 0 < kap) (hm : 0 < m) :
    4 * n * m / ((n + m) ^ 2 + kap ^ 2) + ((n - m) ^ 2 + kap ^ 2) / ((n + m) ^ 2 + kap ^ 2) = 1 := by
  field_simp
  ring

/-- The absorption relative to a single pass, (1 + ep·(aa + bb)) / ((1 − ep·yr)² + (ep·yi)²), has the derivative aa + bb + 2·yr with respect to ep at ep = 0. -/
theorem first_order_correction_to_single_pass_absorption (aa bb yr yi : ℝ) (haa : 0 < aa) (hbb : 0 < bb) (hyr : 0 < yr) (hyi : 0 < yi)
    (hne : (1 - 0 * yr) ^ 2 + (0 * yi) ^ 2 ≠ 0) :
    deriv (fun ep ↦ (1 + ep * (aa + bb)) / ((1 - ep * yr) ^ 2 + (ep * yi) ^ 2)) 0 = aa + bb + 2 * yr := by
  have hder : HasDerivAt (fun ep ↦ (1 + ep * (aa + bb)) / ((1 - ep * yr) ^ 2 + (ep * yi) ^ 2)) _ 0 :=
    (((hasDerivAt_id' _).mul_const (aa + bb)).const_add 1).fun_div (((((hasDerivAt_id' _).mul_const yr).const_sub 1).fun_pow 2).fun_add (((hasDerivAt_id' _).mul_const yi).fun_pow 2)) (by positivity)
  rw [hder.deriv]
  ring

/-- With the real amplitude reflection coefficient ρ = (n − m)/(n + m), the factor (1 − ρ²)/(1 − ρ)² equals the ratio n/m of the film's index to that of the dielectric. -/
theorem thin_film_absorption_factor_eq_index_ratio (n m : ℝ) (hn : 0 < n) (hm : 0 < m) (hne : (1 - (n - m) / (n + m)) ^ 2 ≠ 0) :
    (1 - ((n - m) / (n + m)) ^ 2) / (1 - (n - m) / (n + m)) ^ 2 = n / m := by
  grind

end LightAbsorptionInAFilmWith
